import Mathlib

/-!
# The resonance coefficient C₃ and the radiative lifetime

Two identical atoms, one in its ground level S and one in an excited level P, interact at long distance R with energies that are pure numbers times C₃/R³. The resonance coefficient is defined as C₃ = dd²/(4π·ep), where ep is the vacuum permittivity and dd is the dipole amplitude: each spherical dipole matrix element from S to P is dd times a Clebsch–Gordan coefficient. In SI units, hb is the reduced Planck constant, cl the speed of light, w the angular frequency of the line, lm = 2π·cl/w its vacuum wavelength, and Cc stands for C₃. All are positive.

P is assumed to decay only to S, by electric dipole emission into free space. The golden-rule rate 1/τ = w³·dd²/(3π·ep·hb·cl³) is taken as given, τ being the lifetime of P. In terms of Cc and lm, this lifetime is τ = 3·hb·lm³/(32π³·Cc).
-/

open Real

namespace TheResonanceCoefficientCAndThe

/-- The golden-rule decay rate 1/τ, multiplied by 3·hb/4 and by the cube of the reduced wavelength cl/w, equals the resonance coefficient dd²/(4π·ep). -/
theorem c3_from_decay_rate_and_wavelength (w dd hb ep cl : ℝ) (hw : 0 < w) (hdd : 0 < dd) (hhb : 0 < hb) (hep : 0 < ep)
    (hcl : 0 < cl) :
    3 * hb / 4 * (w ^ 3 * dd ^ 2 / (3 * π * ep * hb * cl ^ 3)) * (cl / w) ^ 3 = dd ^ 2 / (4 * π * ep) := by
  field_simp

/-- For the lifetime τ = 3·hb·lm³/(32π³·Cc) at fixed wavelength, Cc·∂(ln τ)/∂Cc = −1. To first order, a relative error in C₃ thus gives an equal and opposite relative error in τ. -/
theorem log_lifetime_sensitivity_to_c3_eq_neg_one (hb Cc lm : ℝ) (hhb : 0 < hb) (hCc : 0 < Cc) (hlm : 0 < lm) :
    Cc * deriv (fun Cc ↦ log (3 * hb * lm ^ 3 / (32 * π ^ 3 * Cc))) Cc = -1 := by
  have hder : HasDerivAt (fun Cc ↦ log (3 * hb * lm ^ 3 / (32 * π ^ 3 * Cc))) _ Cc :=
    ((hasDerivAt_const _ (3 * hb * lm ^ 3)).fun_div ((hasDerivAt_id' _).const_mul (32 * π ^ 3)) (by positivity)).log (by positivity)
  rw [hder.deriv]
  field_simp
  ring

/-- For the lifetime τ = 3·hb·lm³/(32π³·Cc) at fixed C₃, lm·∂(ln τ)/∂lm = 3. To first order, a relative error in the wavelength thus gives three times that relative error in τ. -/
theorem log_lifetime_sensitivity_to_wavelength_eq_three (hb Cc lm : ℝ) (hhb : 0 < hb) (hCc : 0 < Cc) (hlm : 0 < lm) :
    lm * deriv (fun lm ↦ log (3 * hb * lm ^ 3 / (32 * π ^ 3 * Cc))) lm = 3 := by
  have hder : HasDerivAt (fun lm ↦ log (3 * hb * lm ^ 3 / (32 * π ^ 3 * Cc))) _ lm :=
    ((((hasDerivAt_id' _).fun_pow 3).const_mul (3 * hb)).div_const (32 * π ^ 3 * Cc)).log (by positivity)
  rw [hder.deriv]
  field_simp
  ring

end TheResonanceCoefficientCAndThe
